import Mathlib

/-!
# Sixth-order energy of a metamagnetic metal: factorisations and the ratio ac/b²

A model metal has zero-field energy per cell E(M) = aM²/2 + bM⁴/4 + cM⁶/6, with b<0, c>0 and M = N↑−N↓ at fixed electron number. A field B adds −hM, where h = μ_B·B. Throughout, cc is c. Efs is E(M), af is a, and bf is −b.

At a metamagnetic jump, E−hM has equal minima at moments m₁ and m₂; s = m₁+m₂, P = m₁m₂ and t = P/s². Here aS and bS are a and b, hS is h at the jump, and gS is the minimum of E−hM.

For spontaneous order, u is the squared zero-field moment, w parametrises the factor M²+wu of E minus its minimum, and aW and bW are a and b.

The ratio r = ac/b² is rt in terms of t, and rw in terms of w.
-/

open Real

namespace SixthOrderEnergyOfAMetamagnetic

/-- For M > 0, the zero-field energy divided by M² equals (c/6)[M² − 3|b|/(4c)]² + a/2 − 3b²/(32c). -/
theorem energy_over_moment_squared_completed_square (M cc af bf Efs : ℝ) (hM : 0 < M) (hcc : 0 < cc) (haf : 0 < af) (hbf : 0 < bf)
    (eEfs : Efs = af * M ^ 2 / 2 - bf * M ^ 4 / 4 + cc * M ^ 6 / 6) :
    Efs / M ^ 2 = cc / 6 * (M ^ 2 - 3 * bf / (4 * cc)) ^ 2 + af / 2 - 3 * bf ^ 2 / (32 * cc) := by
  subst eEfs
  field_simp
  ring

/-- If a = c(s⁴ − s²P + 3P²)/3, b = c(2P − 4s²/3), h = cs³P/3 and gS = −cP²(s² + P)/6, then E(M) − hM − gS = (c/6)(M² − sM + P)²[(M + s)² + P] for positive M, s and P. -/
theorem energy_in_field_double_contact_factorisation (M s P cc aS bS gS hS : ℝ) (hM : 0 < M) (hs : 0 < s) (hP : 0 < P) (hcc : 0 < cc)
    (eaS : aS = cc * (s ^ 4 - s ^ 2 * P + 3 * P ^ 2) / 3)
    (ebS : bS = cc * (2 * P - 4 * s ^ 2 / 3)) (egS : gS = (-cc) * P ^ 2 * (s ^ 2 + P) / 6)
    (ehS : hS = cc * s ^ 3 * P / 3) :
    aS * M ^ 2 / 2 + bS * M ^ 4 / 4 + cc * M ^ 6 / 6 - hS * M - gS = cc / 6 * (M ^ 2 - s * M + P) ^ 2 * ((M + s) ^ 2 + P) := by
  subst ehS egS ebS eaS
  ring

/-- For the double-contact coefficients a = c(s⁴ − s²P + 3P²)/3 and b = c(2P − 4s²/3) with P = ts², the ratio ac/b² equals 3(1 − t + 3t²)/[4(2 − 3t)²]. Here s and t are positive and the denominators are nonzero. -/
theorem coefficient_ratio_at_jump_in_terms_of_t (s cc t rt : ℝ) (hs : 0 < s) (hcc : 0 < cc) (ht : 0 < t) (hne : 4 * (2 - 3 * t) ^ 2 ≠ 0)
    (hne1 : (cc * (2 * (t * s ^ 2) - 4 * s ^ 2 / 3)) ^ 2 ≠ 0)
    (ert : rt = 3 * (1 - t + 3 * t ^ 2) / (4 * (2 - 3 * t) ^ 2)) :
    cc * (s ^ 4 - s ^ 2 * (t * s ^ 2) + 3 * (t * s ^ 2) ^ 2) / 3 * cc / (cc * (2 * (t * s ^ 2) - 4 * s ^ 2 / 3)) ^ 2 = rt := by
  subst ert
  grind

/-- If a = c(1 − 2w)u²/3 and b = −2c(2 − w)u/3, then E(M) + cwu³/6 = (c/6)(M² − u)²(M² + wu) for positive M, u and w. -/
theorem zero_field_energy_ordered_state_factorisation (M cc u w aW bW : ℝ) (hM : 0 < M) (hcc : 0 < cc) (hu : 0 < u) (hw : 0 < w)
    (eaW : aW = cc * (1 - 2 * w) * u ^ 2 / 3) (ebW : bW = (-2) * cc * (2 - w) * u / 3) :
    aW * M ^ 2 / 2 + bW * M ^ 4 / 4 + cc * M ^ 6 / 6 + cc * w * u ^ 3 / 6 = cc / 6 * (M ^ 2 - u) ^ 2 * (M ^ 2 + w * u) := by
  subst ebW eaW
  ring

/-- For the ordered-state coefficients a = c(1 − 2w)u²/3 and b = −2c(2 − w)u/3, the ratio ac/b² equals 3(1 − 2w)/[4(2 − w)²]. Here u and w are positive and the denominators are nonzero. -/
theorem coefficient_ratio_for_spontaneous_order_in_terms_of_w (cc u w aW bW rw : ℝ) (hcc : 0 < cc) (hu : 0 < u) (hw : 0 < w)
    (hne : 4 * (2 - w) ^ 2 ≠ 0) (hne1 : bW ^ 2 ≠ 0) (eaW : aW = cc * (1 - 2 * w) * u ^ 2 / 3)
    (ebW : bW = (-2) * cc * (2 - w) * u / 3) (erw : rw = 3 * (1 - 2 * w) / (4 * (2 - w) ^ 2)) :
    aW * cc / bW ^ 2 = rw := by
  subst erw ebW eaW
  field_simp
  ring

end SixthOrderEnergyOfAMetamagnetic
